import Mathlib

/-!
# Born solvation of an ion: polarisation free energy density and internal energy

A point charge q sits at the centre of an empty spherical cavity of fixed radius a in a linear, local, isotropic dielectric.

In the first theorem, e0 is the vacuum permittivity, ew the medium's relative permittivity and Ez the ion's radial vacuum field at a point in the medium. For radial polarisation P, the free energy density relative to vacuum is the local polarisation cost P²/(2·e0·(ew − 1)), plus the polarisation's field energy P²/(2·e0), plus the coupling −P·Ez. The equilibrium polarisation is P = e0·(1 − 1/ew)·Ez.

In the second theorem, T is a dimensionless temperature and the relative permittivity follows the example law eT = ew·exp(−T), so ew is here a constant prefactor. GT = −(1 − 1/eT) is the Born solvation free energy in units of q²/(8π·e0·a). The corresponding internal energy is GT − T·dGT/dT.
-/

open Real

namespace BornSolvationOfAnIonPolarisation

/-- For positive e0, Ez and ew with ew ≠ 1, at the polarisation P = e0·(1 − 1/ew)·Ez the local cost, the polarisation's field energy and the coupling to the ion's field add up to −e0·(1 − 1/ew)·Ez²/2. -/
theorem free_energy_density_at_equilibrium_polarisation (ew e0 Ez : ℝ) (hew : 0 < ew) (he0 : 0 < e0) (hEz : 0 < Ez) (hne : 2 * e0 * (ew - 1) ≠ 0) :
    (e0 * (1 - 1 / ew) * Ez) ^ 2 / (2 * e0 * (ew - 1)) + (e0 * (1 - 1 / ew) * Ez) ^ 2 / (2 * e0) - e0 * (1 - 1 / ew) * Ez * Ez = (-e0) * (1 - 1 / ew) * Ez ^ 2 / 2 := by
  field_simp
  ring

/-- For the particular permittivity eT = ew·exp(−T), with ew and T positive, the internal energy GT − T·dGT/dT equals −(1 − 1/eT − (T/eT²)·d(eT)/dT). -/
theorem born_internal_energy_for_exponential_permittivity (ew T eT GT : ℝ) (hew : 0 < ew) (hT : 0 < T) (eeT : eT = ew * exp (-T))
    (eGT : GT = -(1 - 1 / eT)) :
    GT - T * deriv (fun T ↦ -(1 - 1 / (ew * exp (-T)))) T = -(1 - 1 / eT - T * deriv (fun T ↦ ew * exp (-T)) T / eT ^ 2) := by
  subst eGT eeT
  have hder1 : HasDerivAt (fun T ↦ -(1 - 1 / (ew * exp (-T)))) _ T :=
    (((hasDerivAt_const _ 1).fun_div ((hasDerivAt_id' _).fun_neg.exp.const_mul ew) (by positivity)).const_sub 1).fun_neg
  have hder2 : HasDerivAt (fun T ↦ ew * exp (-T)) _ T :=
    (hasDerivAt_id' _).fun_neg.exp.const_mul ew
  rw [hder1.deriv, hder2.deriv]
  ring

end BornSolvationOfAnIonPolarisation
